import Mathlib

/-!
# Algebra of a steadily running mode I crack

A mode I crack runs steadily along x at speed v in an isotropic, linearly elastic solid in plane strain. The speed v lies below the shear wave speed c_s; c_d is the dilatational wave speed, and λ and μ are the Lamé constants. The symbols are b = v²/c_s², kp = c_s²/c_d², d = √(1 − v²/c_d²) and s = √(1 − v²/c_s²), so that d² = 1 − kp·b and s² = 1 − b.

On the line at height h > 0 above the crack plane, rp and ip are the real and imaginary parts of (x + i·d·h)^(−1/2), and rq and iq those of (x + i·s·h)^(−1/2), with x measured from the tip. The singular tip field has the real amplitude C: stresses are given in units of μC, displacement gradients in units of C. The Rayleigh function is D = 4ds − (1 + s²)².
-/

open Real

namespace AlgebraOfASteadilyRunningMode

/-- In Hooke's law for the curl-free part of the displacement, the normal stress coefficient (λ/μ)(d² − 1) + 2d² equals 2 − b. Here λ/μ is written as 1/kp − 2 and d² as 1 − kp·b. -/
theorem normal_stress_coefficient_of_curl_free_part (b kp : ℝ) (hb : 0 < b) (hkp : 0 < kp) :
    (1 / kp - 2) * ((-kp) * b) + 2 * (1 - kp * b) = 2 - b := by
  field_simp
  ring

/-- For the singular field on the line at height h, the sum σ_yy ∂u_y/∂x + σ_xy ∂u_x/∂x, in units of μC², reduces to a combination of rp·ip and rq·iq. The mixed products rp·iq and rq·ip cancel. -/
theorem mixed_terms_cancel_in_energy_flux_integrand (d s rp ip rq iq : ℝ) (hd : 0 < d) (hs : 0 < s) :
    ((-(1 + s ^ 2) ^ 2) * rp + 4 * d * s * rq) * ((-d) * (1 + s ^ 2) * ip + 2 * d * iq) + 2 * d * (1 + s ^ 2) * (iq - ip) * ((1 + s ^ 2) * rp - 2 * d * s * rq) = d * (1 - s ^ 2) * ((-(1 + s ^ 2) ^ 2) * rp * ip + 4 * d * s * rq * iq) := by
  ring

/-- The product of D and 4ds + (1 + s²)², written as 16d²s² − (1 + s²)⁴ in terms of b and kp, equals −b times a cubic polynomial in b. -/
theorem rayleigh_function_times_conjugate_eq_neg_b_mul_cubic (b kp : ℝ) (hb : 0 < b) (hkp : 0 < kp) :
    16 * (1 - kp * b) * (1 - b) - (2 - b) ^ 4 = (-b) * (b ^ 3 - 8 * b ^ 2 + (24 - 16 * kp) * b - 16 * (1 - kp)) := by
  ring

end AlgebraOfASteadilyRunningMode
